import Mathlib

/-!
# Ripple on a silicon oxidation front with an uneven outer surface

Silicon recedes at speed V under an oxide of thickness X. With z measured outward, the interface lies at z = a cos qx, the outer surface at z = X + s cos qx. Stress is neglected, and equations are linearized in a and s. The oxidant diffuses quasi-steadily with diffusivity D and reacts with interface rate constant k. Its concentration has mean gradient G and perturbation f(z) cos qx; fixing it on the outer surface requires f(X) = −Gs.

For k → ∞, with u = qX, the ripple obeys da/dt = −(Vq/tanh u)(a − s/cosh u). Unit thickness of silicon yields thickness B of oxide, rising without lateral flow. Hence du/dt = BVq and, starting from a = a0 and s = 0, s = (B − 1)(a0 − a). These relations are premises; gB denotes 1 − 1/B.
-/

open Real

namespace RippleOnASiliconOxidationFront

/-- The concentration perturbation f(z) = b sinh q(X − z) − Gs cosh q(X − z), with b = −G[ka − s(k cosh qX + Dq sinh qX)]/(Dq cosh qX + k sinh qX), takes the value −Gs at z = X. -/
theorem perturbation_meets_outer_boundary_condition (q X D k G a s : ℝ) (hq : 0 < q) (hX : 0 < X) (hD : 0 < D) (hk : 0 < k) (hG : 0 < G)
    (ha : 0 < a) (hs : 0 < s) :
    (-G) * (k * a - s * (k * cosh (q * X) + D * q * sinh (q * X))) / (D * q * cosh (q * X) + k * sinh (q * X)) * sinh (q * (X - X)) - G * s * cosh (q * (X - X)) = (-G) * s := by
  norm_num

/-- The diffusion-limited expression for da/dt, with s = (B − 1)(a0 − a), divided by du/dt = BVq equals −a/(B tanh u) + gB(a0 − a)/sinh u. -/
theorem ripple_rate_per_scaled_oxide_thickness (q a V u a0 B gB : ℝ) (hq : 0 < q) (ha : 0 < a) (hV : 0 < V) (hu : 0 < u) (ha0 : 0 < a0)
    (hB : 0 < B) (egB : gB = 1 - 1 / B) :
    (-(V * q / tanh u)) * (a - (B - 1) * (a0 - a) / cosh u) / (B * V * q) = (-a) / (B * tanh u) + gB * (a0 - a) / sinh u := by
  subst egB
  simp only [Real.sinh_eq, Real.cosh_eq, Real.tanh_eq_sinh_div_cosh]
  field_simp
  ring

end RippleOnASiliconOxidationFront
